import Mathlib

/-!
# Bound on nuclear stopping and a model damage energy

An atom of energy E moves in a random solid of identical atoms and loses energy to electrons and atomic recoils. The damage energy is the mean energy left in atomic motion after the cascade. Energies are in units of E_L = 2Z²e²/a, with atomic number Z, screening length a and e² = q_e²/(4πε₀). The reduced energy ε = E/E_L is aa in the first theorem and y⁶ in the second.

A collision transferring energy T has x = √(E·T)/E_L and cross-section dσ = πa²·f(x)/x² dx. The reduced nuclear stopping is (1/ε)·∫₀^ε f(x) dx. From f(x) ≤ ll·x^(1/3) and f(x) ≤ 1/(2x), it is at most (3·ll/4 + ln(aa)/2)/aa for aa ≥ 1.

The reduced electronic stopping is kk·√ε. The model damage energy is y⁶/(1 + kk·(cc·y + y⁶)), where cc is the coefficient in the low-energy electronic loss cc·kk·y⁷.
-/

open Real

namespace BoundOnNuclearStoppingAndA

/-- The bound on the reduced nuclear stopping, divided by √aa, equals minus the derivative of (3·ll/2 + 2 + ln(aa))/√aa with respect to the reduced energy aa. -/
theorem neg_deriv_tail_bound_eq_stopping_bound_div_sqrt (aa ll : ℝ) (haa : 0 < aa) (hll : 0 < ll) :
    -deriv (fun aa ↦ (3 * ll / 2 + 2 + log aa) / √aa) aa = 1 / (√aa) ^ 3 * (3 * ll / 4 + log aa / 2) := by
  have hder : HasDerivAt (fun aa ↦ (3 * ll / 2 + 2 + log aa) / √aa) _ aa :=
    (((hasDerivAt_id' _).log (by positivity)).const_add (3 * ll / 2 + 2)).fun_div ((hasDerivAt_id' _).sqrt (by positivity)) (by positivity)
  rw [hder.deriv]
  field_simp
  rw [Real.sq_sqrt (by positivity)]
  ring

/-- At fixed energy, the derivative of the model damage energy with respect to the electronic stopping constant kk, taken at kk = 0, is −cc·y⁷ − y¹². -/
theorem deriv_model_damage_energy_at_zero_electronic_constant (y cc : ℝ) (hy : 0 < y) (hcc : 0 < cc) (hne : 1 + 0 * (cc * y + y ^ 6) ≠ 0) :
    deriv (fun kk ↦ y ^ 6 / (1 + kk * (cc * y + y ^ 6))) 0 = (-cc) * y ^ 7 - y ^ 12 := by
  have hder : HasDerivAt (fun kk ↦ y ^ 6 / (1 + kk * (cc * y + y ^ 6))) _ 0 :=
    (hasDerivAt_const _ (y ^ 6)).fun_div (((hasDerivAt_id' _).mul_const (cc * y + y ^ 6)).const_add 1) (by positivity)
  rw [hder.deriv]
  ring

end BoundOnNuclearStoppingAndA
